import Mathlib

/-!
# Thermal bistability in a microring: steady states and stability polynomial

A laser drives a microring mode of full linewidth κ. Absorption heats the ring (thermal relaxation time τ) and lowers its resonance frequency. In half linewidths, y is this shift, d (or D) is the cold resonance frequency minus the laser frequency, and x = d−y. With scaled mode amplitude b, scaled input power p, ep = 2/(κτ), and time t′ in units of 2/κ, the model is

db/dt′ = −[1+i(d−y)]b + √p,
dy/dt′ = ep(|b|²−y).

Steady states obey F(y) = p, where F(y) = y[1+(d−y)²]. A perturbation of size t (not a time) changes b, apart from its steady phase, to √y+t(u+iv), and y to y+tz. Linearized perturbations vary as exp(st′), where s is a root of the characteristic polynomial (s+ep)[(s+1)²+x²] − 2·ep·x·y. The theorems take their parameters, including x and s, positive.
-/

open Real

namespace ThermalBistabilityInAMicroringSteady

/-- At fixed detuning d, the derivative of the steady-state power F(y) with respect to the shift y is 3y² − 4dy + 1 + d². -/
theorem steady_state_power_derivative (y d : ℝ) (hy : 0 < y) (hd : 0 < d) :
    deriv (fun y ↦ y * (1 + (d - y) ^ 2)) y = 3 * y ^ 2 - 4 * d * y + 1 + d ^ 2 := by
  have hder : HasDerivAt (fun y ↦ y * (1 + (d - y) ^ 2)) _ y :=
    (hasDerivAt_id' _).fun_mul ((((hasDerivAt_id' _).const_sub d).fun_pow 2).const_add 1)
  rw [hder.deriv]
  ring

/-- At detuning D and shift y₋ = (2D − √(D²−3))/3, the steady-state power is (2/27)[D(D²+9) + (√(D²−3))³]. For D > √3 this is the upper edge of the power range with three steady states. -/
theorem power_at_lower_shift_fold (D : ℝ) (hD : 0 < D) :
    (2 * D - √(D ^ 2 - 3)) / 3 * (1 + (D - (2 * D - √(D ^ 2 - 3)) / 3) ^ 2) = 2 / 27 * (D * (D ^ 2 + 9) + (√(D ^ 2 - 3)) ^ 3) := by
  grind

/-- At detuning D and shift y₊ = (2D + √(D²−3))/3, the steady-state power is (2/27)[D(D²+9) − (√(D²−3))³]. For D > √3 this is the lower edge of the power range with three steady states. -/
theorem power_at_higher_shift_fold (D : ℝ) (hD : 0 < D) :
    (2 * D + √(D ^ 2 - 3)) / 3 * (1 + (D - (2 * D + √(D ^ 2 - 3)) / 3) ^ 2) = 2 / 27 * (D * (D ^ 2 + 9) - (√(D ^ 2 - 3)) ^ 3) := by
  grind

/-- At detuning d = √3 and power p = 8/(3√3), the steady-state cubic F(y) − p equals (y − 2/√3)³. -/
theorem steady_state_cubic_triple_root_at_threshold (y : ℝ) (hy : 0 < y) :
    y * (1 + (√3 - y) ^ 2) - 8 / (3 * √3) = (y - 2 / √3) ^ 3 := by
  grind

/-- The derivative of the perturbed thermal rate ep(|b|² − y) with respect to the perturbation size t, at t = 0, is 2·ep·√y·u − ep·z. -/
theorem linearized_thermal_equation (y ep u v z : ℝ) (hy : 0 < y) (hep : 0 < ep) (hu : 0 < u) (hv : 0 < v) (hz : 0 < z) :
    deriv (fun t ↦ ep * ((√y + t * u) ^ 2 + (t * v) ^ 2 - y - t * z)) 0 = 2 * ep * √y * u - ep * z := by
  have hder : HasDerivAt (fun t ↦ ep * ((√y + t * u) ^ 2 + (t * v) ^ 2 - y - t * z)) _ 0 :=
    (((((((hasDerivAt_id' _).mul_const u).const_add (√y)).fun_pow 2).fun_add (((hasDerivAt_id' _).mul_const v).fun_pow 2)).sub_const y).fun_sub ((hasDerivAt_id' _).mul_const z)).const_mul ep
  rw [hder.deriv]
  ring

/-- The characteristic polynomial expands to s³ + c₂s² + c₁s + c₀, with c₂ = 2 + ep, c₁ = 1 + x² + 2·ep and c₀ = ep(1 + x² − 2xy). -/
theorem characteristic_polynomial_coefficients (x y s ep : ℝ) (hx : 0 < x) (hy : 0 < y) (hs : 0 < s) (hep : 0 < ep) :
    (s + ep) * ((s + 1) ^ 2 + x ^ 2) - 2 * ep * x * y = s ^ 3 + (2 + ep) * s ^ 2 + (1 + x ^ 2 + 2 * ep) * s + ep * (1 + x ^ 2 - 2 * x * y) := by
  ring

/-- The Routh–Hurwitz combination c₂c₁ − c₀ of the characteristic polynomial's coefficients equals 2[(1 + ep)² + x² + ep·x·y]. -/
theorem routh_hurwitz_combination_eq (x y ep : ℝ) (hx : 0 < x) (hy : 0 < y) (hep : 0 < ep) :
    (2 + ep) * (1 + x ^ 2 + 2 * ep) - ep * (1 + x ^ 2 - 2 * x * y) = 2 * ((1 + ep) ^ 2 + x ^ 2 + ep * x * y) := by
  ring

/-- At detuning d = 3 and power p = 4, the steady-state cubic F(y) − p factors as (y − 2)(y² − 4y + 2). -/
theorem steady_state_cubic_factors_at_detuning_three_power_four (y : ℝ) (hy : 0 < y) :
    y * (1 + (3 - y) ^ 2) - 4 = (y - 2) * (y ^ 2 - 4 * y + 2) := by
  ring

end ThermalBistabilityInAMicroringSteady
